import Mathlib

/-!
# Enthalpy–volume covariances between the states of a liquid with two or three states

A liquid at fixed temperature and pressure consists of independent structural units whose microstates fall into two classes, A and B, or three, A, B and C. The interconversion parts of heat capacity, compressibility and expansivity are proportional to the variances and covariance of the class means of enthalpy and volume.

The mean enthalpies per unit in classes A, B, C are ea, eb, ec; the mean volumes per unit are va, vb, vc. With two classes, x is the probability of B and 1 − x that of A. With three, the probabilities of A, B, C are pa, pb and pthird = 1 − pa − pb. Then me3 and mv3 are the overall mean enthalpy and volume per unit, see and svv the variances of the class-mean enthalpy and volume, and sev their covariance.
-/

open Real

namespace EnthalpyVolumeCovariancesBetweenTheStates

/-- For two classes, the covariance of the class-mean enthalpy and volume equals x(1 − x) times the enthalpy difference eb − ea times the volume difference vb − va. -/
theorem two_state_covariance_of_class_means (x ea eb va vb : ℝ) (hx : 0 < x) :
    (1 - x) * ea * va + x * eb * vb - ((1 - x) * ea + x * eb) * ((1 - x) * va + x * vb) = x * (1 - x) * (eb - ea) * (vb - va) := by
  ring

/-- For three classes, the product of the variances of the class-mean enthalpy and volume, minus their squared covariance, equals the product of the three class probabilities times the square of (eb − ea)(vc − va) − (ec − ea)(vb − va). -/
theorem three_state_covariance_determinant_of_class_means (ea eb ec va vb vc pa pb pthird me3 see mv3 sev svv : ℝ) (hpa : 0 < pa) (hpb : 0 < pb)
    (epthird : pthird = 1 - pa - pb) (eme3 : me3 = pa * ea + pb * eb + pthird * ec)
    (esee : see = pa * ea ^ 2 + pb * eb ^ 2 + pthird * ec ^ 2 - me3 ^ 2)
    (emv3 : mv3 = pa * va + pb * vb + pthird * vc)
    (esev : sev = pa * ea * va + pb * eb * vb + pthird * ec * vc - me3 * mv3)
    (esvv : svv = pa * va ^ 2 + pb * vb ^ 2 + pthird * vc ^ 2 - mv3 ^ 2) :
    see * svv - sev ^ 2 = pa * pb * pthird * ((eb - ea) * (vc - va) - (ec - ea) * (vb - va)) ^ 2 := by
  subst esvv esev emv3 esee eme3 epthird
  ring

end EnthalpyVolumeCovariancesBetweenTheStates
